import Mathlib

/-!
# Angular averages and the ring-sum prefactor in the gradient expansion of the electron gas

A weakly modulated, dense, unpolarised electron gas at zero temperature has gradient energy (Z/16π³)∫|∇kf|²d³r in atomic units, with kf the Fermi wavevector.

Exchange: momenta p and p′, in units of kf, have lengths pv and 1; mv is one minus the cosine of their angle. With z along the modulation and w = (p_z − p′_z)²/(p_z p′_z), N1 and N2 stand for pv⟨w⟩ and pv⟨p_z²w⟩, averaged over directions of z. Their polynomial forms are hypotheses.

Correlation is the ring sum. At wavenumber kv ≪ kf and imaginary frequency iω, yv = ω/(kv·kf), the Lindhard density response is −(kf/π²)·Ry1, and uy = 1/(1 + yv²). The coefficient of |∇kf|² is the integral of I/(kv²·kf²), with I dimensionless and measure (dω/2π)·4π·kv²·dkv/(2π)³. The variable x = π·kv²/(4kf) is the squared ratio of kv to the screening wavevector.
-/

open Real

namespace AngularAveragesAndTheRingSum

/-- For positive pv and mv, the polynomial N1 = (pv − 1)² − (pv² + 1)·mv equals pv·((pv + 1/pv)·γ − 2), where γ = 1 − mv is the cosine of the angle between the two momenta. -/
theorem exchange_weight_polynomial_eq_sum_of_angular_terms (pv mv N1 : ℝ) (hpv : 0 < pv) (hmv : 0 < mv)
    (eN1 : N1 = (pv - 1) ^ 2 - (pv ^ 2 + 1) * mv) :
    N1 = pv * ((pv + 1 / pv) * (1 - mv) - 2) := by
  subst eN1
  field_simp
  ring

/-- For positive pv and mv, the polynomial N2 equals pv times the sum of pv³·(γ − 2γ³/3), pv·γ/3 and −2pv²/3, where γ = 1 − mv. These three terms are the expressions for ⟨p_z³/p′_z⟩, ⟨p_z p′_z⟩ and −2⟨p_z²⟩. -/
theorem exchange_weight_second_moment_polynomial_eq_sum_of_angular_terms (pv mv N2 : ℝ) (hpv : 0 < pv) (hmv : 0 < mv)
    (eN2 : N2 = pv ^ 2 * (pv - 1) ^ 2 / 3 + (pv ^ 4 - pv ^ 2 / 3) * mv - 2 * pv ^ 4 * mv ^ 2 + 2 * pv ^ 4 * mv ^ 3 / 3) :
    N2 = pv * (pv ^ 3 * (1 - mv - 2 * (1 - mv) ^ 3 / 3) + pv * (1 - mv) / 3 - 2 * pv ^ 2 / 3) := by
  subst eN2
  ring

/-- For positive reduced frequency yv, the Lindhard factor Ry1 = 1 − yv·arctan(1/yv), minus yv times its derivative with respect to yv, equals uy = 1/(1 + yv²). -/
theorem lindhard_factor_sub_y_mul_deriv_eq_lorentzian (yv Ry1 uy : ℝ) (hyv : 0 < yv) (eRy1 : Ry1 = 1 - yv * arctan (1 / yv))
    (euy : uy = 1 / (1 + yv ^ 2)) :
    Ry1 - yv * deriv (fun yv ↦ 1 - yv * arctan (1 / yv)) yv = uy := by
  subst euy eRy1
  have hder : HasDerivAt (fun yv ↦ 1 - yv * arctan (1 / yv)) _ yv :=
    ((hasDerivAt_id' _).fun_mul ((hasDerivAt_const _ 1).fun_div (hasDerivAt_id' _) (by positivity)).arctan).const_sub 1
  rw [hder.deriv]
  field_simp
  ring

/-- For positive kv and kf, the product of the normalisation 16π³ of Z, the measure factor (1/2π)·4π·kv²/(2π)³, the Jacobian dω/dyv = kv·kf and the factor 1/(kv²·kf²), divided by the nonzero derivative dx/dkv, equals 8/π. This prefactor thus depends on neither kv nor kf. -/
theorem ring_sum_prefactor_eq_eight_div_pi (kv kf : ℝ) (hkv : 0 < kv) (hkf : 0 < kf)
    (hne : deriv (fun kv ↦ π * kv ^ 2 / (4 * kf)) kv ≠ 0) :
    16 * π ^ 3 / (2 * π) * 4 * π / (2 * π) ^ 3 * kv ^ 2 * (kv * kf) / (kv ^ 2 * kf ^ 2) / deriv (fun kv ↦ π * kv ^ 2 / (4 * kf)) kv = 8 / π := by
  have hder : HasDerivAt (fun kv ↦ π * kv ^ 2 / (4 * kf)) _ kv :=
    (((hasDerivAt_id' _).fun_pow 2).const_mul π).div_const (4 * kf)
  rw [hder.deriv]
  field_simp
  ring

end AngularAveragesAndTheRingSum
